import Mathlib

/-!
# Lagging constraint force under a sinusoidal drive

Gauss's principle of least constraint sets a constraint's Lagrange multiplier λ instantaneously. The constraint residual φ changes at the rate φ′ = b − Zλ, where b is its growth rate without constraint force and Z > 0 is the inverse-mass-weighted squared norm of its velocity gradient. Gauss's choice is Zλ = b. A finite response time τ is modelled by the feedback Zλ = φ/τ, which gives the first-order lag τ(Zλ)′ + Zλ = b, with primes denoting time derivatives.

Consider a single constraint driven by b = B cos Ωt. In the theorems, t is the time, ta is the response time τ, Om is the drive's angular frequency Ω, and ys is Zλ/B after the start-up transient, namely (cos Ωt + Ωτ sin Ωt)/(1 + Ω²τ²). The drive per unit amplitude, b/B, is cos Ωt.
-/

open Real

namespace LaggingConstraintForceUnderASinusoidal

/-- For positive t, τ and Ω, the response ys = (cos Ωt + Ωτ sin Ωt)/(1 + Ω²τ²) satisfies the lag equation τ·d(ys)/dt + ys = cos Ωt. -/
theorem sinusoidal_response_solves_lag_equation (t ta Om ys : ℝ) (ht : 0 < t) (hta : 0 < ta) (hOm : 0 < Om)
    (eys : ys = (cos (Om * t) + Om * ta * sin (Om * t)) / (1 + Om ^ 2 * ta ^ 2)) :
    ta * deriv (fun t ↦ (cos (Om * t) + Om * ta * sin (Om * t)) / (1 + Om ^ 2 * ta ^ 2)) t + ys = cos (Om * t) := by
  subst eys
  have hder : HasDerivAt (fun t ↦ (cos (Om * t) + Om * ta * sin (Om * t)) / (1 + Om ^ 2 * ta ^ 2)) _ t :=
    (((hasDerivAt_id' _).const_mul Om).cos.fun_add (((hasDerivAt_id' _).const_mul Om).sin.const_mul (Om * ta))).div_const (1 + Om ^ 2 * ta ^ 2)
  rw [hder.deriv]
  field_simp
  ring

/-- For positive t and Ω, the derivative of the response (cos Ωt + Ωτ sin Ωt)/(1 + Ω²τ²) with respect to τ at τ = 0 equals minus the time derivative of the drive cos Ωt. -/
theorem first_order_lag_coefficient_eq_neg_drive_rate (t Om : ℝ) (ht : 0 < t) (hOm : 0 < Om) (hne : 1 + Om ^ 2 * 0 ^ 2 ≠ 0) :
    deriv (fun ta ↦ (cos (Om * t) + Om * ta * sin (Om * t)) / (1 + Om ^ 2 * ta ^ 2)) 0 = -deriv (fun t ↦ cos (Om * t)) t := by
  have hder1 : HasDerivAt (fun ta ↦ (cos (Om * t) + Om * ta * sin (Om * t)) / (1 + Om ^ 2 * ta ^ 2)) _ 0 :=
    ((((hasDerivAt_id' _).const_mul Om).mul_const (sin (Om * t))).const_add (cos (Om * t))).fun_div ((((hasDerivAt_id' _).fun_pow 2).const_mul (Om ^ 2)).const_add 1) (by positivity)
  have hder2 : HasDerivAt (fun t ↦ cos (Om * t)) _ t :=
    ((hasDerivAt_id' _).const_mul Om).cos
  rw [hder1.deriv, hder2.deriv]
  ring

end LaggingConstraintForceUnderASinusoidal
